import Mathlib

/-!
# Crack on the interface of two elastic solids: identities for the oscillation index

Two isotropic, linear elastic half-planes, such as epoxy and silicon with orientation-averaged stiffness, are bonded along x > 0, with a traction-free crack along x < 0, in static plane strain without body forces. G1 and G2 are the shear moduli of materials 1 and 2; k1 and k2 are their constants κ = 3 − 4ν, where ν is Poisson's ratio. All four are assumed positive.

Take Muskhelishvili's potentials proportional to zˢ, with z = x + iy, and put q = exp(2πis). With free crack faces and continuous traction across the bond, displacement continuity becomes (k1 + q)/G1 = −(k2·q + 1)/G2. This condition is taken as given. The symbol gs denotes the ratio (k1·G2 + G1)/(k2·G1 + G2). It fixes the oscillation index ε of the crack-tip stresses through exp(2πε) = gs, with s = −1/2 − iε.
-/

open Real

namespace CrackOnTheInterfaceOfTwo

/-- The value q = −gs satisfies the condition for displacement continuity across the bond: (k1 − gs)/G1 = −(1 − k2·gs)/G2. -/
theorem neg_ratio_satisfies_displacement_continuity (k1 k2 G1 G2 gs : ℝ) (hk1 : 0 < k1) (hk2 : 0 < k2) (hG1 : 0 < G1) (hG2 : 0 < G2)
    (egs : gs = (k1 * G2 + G1) / (k2 * G1 + G2)) :
    (k1 - gs) / G1 = (-(1 - k2 * gs)) / G2 := by
  subst egs
  field_simp
  ring

/-- In terms of the elastic constants of the two solids, the difference 3 − gs equals ((3 − k1)·G2 + (3·k2 − 1)·G1)/(k2·G1 + G2). -/
theorem three_sub_ratio_eq_quotient (k1 k2 G1 G2 gs : ℝ) (hk1 : 0 < k1) (hk2 : 0 < k2) (hG1 : 0 < G1) (hG2 : 0 < G2)
    (egs : gs = (k1 * G2 + G1) / (k2 * G1 + G2)) :
    3 - gs = ((3 - k1) * G2 + (3 * k2 - 1) * G1) / (k2 * G1 + G2) := by
  subst egs
  field_simp
  ring

/-- The difference 3 − 1/gs equals ((3 − k2)·G1 + (3·k1 − 1)·G2)/(k1·G2 + G1), which is the expression for 3 − gs with the two materials swapped. -/
theorem three_sub_inverse_ratio_eq_swapped_quotient (k1 k2 G1 G2 gs : ℝ) (hk1 : 0 < k1) (hk2 : 0 < k2) (hG1 : 0 < G1) (hG2 : 0 < G2)
    (egs : gs = (k1 * G2 + G1) / (k2 * G1 + G2)) :
    3 - 1 / gs = ((3 - k2) * G1 + (3 * k1 - 1) * G2) / (k1 * G2 + G1) := by
  subst egs
  field_simp
  ring

end CrackOnTheInterfaceOfTwo
